import Mathlib

/-!
# Critical nitrogen-to-silicon arrival ratio for a silicon nitride film with sputtering

A SiNₓ film grows from evaporated silicon (flux ph, all sticking) and energetic nitrogen (rr atoms per arriving silicon atom). A fraction gg of the nitrogen is incorporated permanently; each arriving nitrogen atom sputters away yy silicon atoms. For constant gg, yy and rr·yy < 1, the atom balances give x = gg·rr/(1 − rr·yy), which reaches the target ss at the critical ratio rr = ss/(gg + ss·yy).

A well-mixed surface layer with a fixed number L of atoms per area has nitrogen fraction cc. Atoms pass through it at the net rate G = ph·(1 − rr·yy + gg·rr), so L·d(cc)/dt = gg·rr·ph − G·cc. The target fraction is ss/(1 + ss), and dd is the relative tolerance on x. In the last three theorems the yield is yy·(1 − cc), so yy there is the yield of pure silicon.
-/

open Real

namespace CriticalNitrogenToSiliconArrivalRatio

/-- For the stationary nitrogen fraction c∞ = gg·rr/(1 − rr·yy + gg·rr) of the surface layer, the nitrogen-to-silicon ratio c∞/(1 − c∞) equals the film composition gg·rr/(1 − rr·yy). -/
theorem stationary_layer_ratio_eq_film_composition (gg yy rr : ℝ) (hgg : 0 < gg) (hyy : 0 < yy) (hrr : 0 < rr)
    (hne : 1 - gg * rr / (1 - rr * yy + gg * rr) ≠ 0) (hne1 : 1 - rr * yy + gg * rr ≠ 0)
    (hne2 : 1 - rr * yy ≠ 0) :
    gg * rr / (1 - rr * yy + gg * rr) / (1 - gg * rr / (1 - rr * yy + gg * rr)) = gg * rr / (1 - rr * yy) := by
  grind

/-- The derivative of the composition x = gg·rr/(1 − rr·yy) with respect to the arrival ratio rr is gg/(1 − rr·yy)². -/
theorem deriv_composition_wrt_arrival_ratio (gg yy rr : ℝ) (hgg : 0 < gg) (hyy : 0 < yy) (hrr : 0 < rr) (hne : 1 - rr * yy ≠ 0)
    (hne1 : (1 - rr * yy) ^ 2 ≠ 0) :
    deriv (fun rr ↦ gg * rr / (1 - rr * yy)) rr = gg / (1 - rr * yy) ^ 2 := by
  have hder : HasDerivAt (fun rr ↦ gg * rr / (1 - rr * yy)) _ rr :=
    ((hasDerivAt_id' _).const_mul gg).fun_div (((hasDerivAt_id' _).mul_const yy).const_sub 1) hne
  rw [hder.deriv]
  ring

/-- The reciprocal of the critical ratio, the number of silicon atoms supplied per arriving nitrogen atom, is gg/ss + yy. -/
theorem reciprocal_critical_ratio (gg yy ss : ℝ) (hgg : 0 < gg) (hyy : 0 < yy) (hss : 0 < ss) :
    1 / (ss / (gg + ss * yy)) = gg / ss + yy := by
  field_simp

/-- At the critical ratio, the fraction 1 − rr·yy of the evaporated silicon that remains in the film equals gg/(gg + ss·yy). -/
theorem retained_silicon_fraction_at_critical_ratio (gg yy ss : ℝ) (hgg : 0 < gg) (hyy : 0 < yy) (hss : 0 < ss) :
    1 - ss / (gg + ss * yy) * yy = gg / (gg + ss * yy) := by
  field_simp
  ring

/-- The critical ratio equals the retained silicon fraction gg/(gg + ss·yy) times ss/gg, the critical ratio without sputtering. -/
theorem critical_ratio_eq_retained_fraction_mul_sputter_free_ratio (gg yy ss : ℝ) (hgg : 0 < gg) (hyy : 0 < yy) (hss : 0 < ss) :
    ss / (gg + ss * yy) = gg / (gg + ss * yy) * ss / gg := by
  field_simp

/-- The relative sensitivity of the composition to the arrival ratio, (rr/x)·dx/d(rr), equals 1/(1 − rr·yy). -/
theorem relative_sensitivity_of_composition (gg yy rr : ℝ) (hgg : 0 < gg) (hyy : 0 < yy) (hrr : 0 < rr)
    (hne : gg * rr / (1 - rr * yy) ≠ 0) (hne1 : 1 - rr * yy ≠ 0) :
    rr * deriv (fun rr ↦ gg * rr / (1 - rr * yy)) rr / (gg * rr / (1 - rr * yy)) = 1 / (1 - rr * yy) := by
  have hder : HasDerivAt (fun rr ↦ gg * rr / (1 - rr * yy)) _ rr :=
    ((hasDerivAt_id' _).const_mul gg).fun_div (((hasDerivAt_id' _).mul_const yy).const_sub 1) hne1
  rw [hder.deriv]
  field_simp
  ring

/-- At the critical ratio, the net rate G at which atoms enter the surface layer equals the retained silicon fraction gg/(gg + ss·yy) times ph·(1 + ss). -/
theorem net_atom_rate_at_critical_ratio (gg yy ss ph : ℝ) (hgg : 0 < gg) (hyy : 0 < yy) (hss : 0 < ss) (hph : 0 < ph) :
    ph * (1 - ss / (gg + ss * yy) * yy + gg * (ss / (gg + ss * yy))) = gg / (gg + ss * yy) * ph * (1 + ss) := by
  field_simp
  ring

/-- At the lower edge of the tolerance window, the nitrogen fraction ss·(1 − dd)/(1 + ss − ss·dd) falls short of the target fraction ss/(1 + ss) by the relative amount dd/(1 + ss − ss·dd). -/
theorem relative_deficit_at_lower_tolerance_edge (dd ss : ℝ) (hdd : 0 < dd) (hss : 0 < ss) (hne : 1 + ss - ss * dd ≠ 0) :
    1 - ss * (1 - dd) / (1 + ss - ss * dd) / (ss / (1 + ss)) = dd / (1 + ss - ss * dd) := by
  field_simp
  ring

/-- The layer's net nitrogen gain per evaporated silicon atom, gg·rr − (1 − rr·yy + gg·rr)·cc, can be written as gg·rr·(1 − cc) − cc·(1 − rr·yy). -/
theorem layer_nitrogen_balance_rearranged (gg yy rr cc : ℝ) (hgg : 0 < gg) (hyy : 0 < yy) (hrr : 0 < rr) (hcc : 0 < cc) :
    gg * rr - (1 - rr * yy + gg * rr) * cc = gg * rr * (1 - cc) - cc * (1 - rr * yy) := by
  ring

/-- With the yield yy·(1 − cc) and the arrival ratio rr = ss/(gg + ss·yy/(1 + ss)), the two terms gg·rr·(1 − cc) and cc·(1 − rr·yy·(1 − cc)) of the layer's nitrogen balance are equal at the target fraction cc = ss/(1 + ss). -/
theorem target_fraction_stationary_for_linear_yield (gg yy ss : ℝ) (hgg : 0 < gg) (hyy : 0 < yy) (hss : 0 < ss) :
    gg * (ss / (gg + ss * yy / (1 + ss))) * (1 - ss / (1 + ss)) = ss / (1 + ss) * (1 - ss / (gg + ss * yy / (1 + ss)) * yy * (1 - ss / (1 + ss))) := by
  field_simp
  ring

/-- With the yield yy·(1 − cc), the layer's net nitrogen gain per evaporated silicon atom is gg·rr at cc = 0. -/
theorem nitrogen_gain_of_pure_silicon_layer (gg yy rr : ℝ) (hgg : 0 < gg) (hyy : 0 < yy) (hrr : 0 < rr) :
    gg * rr * (1 - 0) - 0 * (1 - rr * yy * (1 - 0)) = gg * rr := by
  ring

/-- With the yield yy·(1 − cc), the layer's net nitrogen gain per evaporated silicon atom is −1 at cc = 1. -/
theorem nitrogen_gain_at_nitrogen_fraction_one (gg yy rr : ℝ) (hgg : 0 < gg) (hyy : 0 < yy) (hrr : 0 < rr) :
    gg * rr * (1 - 1) - 1 * (1 - rr * yy * (1 - 1)) = -1 := by
  ring

end CriticalNitrogenToSiliconArrivalRatio
